import Mathlib

/-!
# Temperature drop across a resist film heated by an ion beam

A steady ion beam heats a resist film on a cooled wafer. The energy flux qq becomes heat uniformly down to the ion range RR, less than the film thickness LL. The thermal conductivity kk is constant, and no heat leaves the front. By Fourier's law, the temperature at depth z exceeds the interface temperature by (qq/kk)(LL−RR/2−z²/(2RR)) for z ≤ RR, and by qq(LL−z)/kk deeper down.

The drop across the film, ΔT = qq(LL−RR/2)/kk, is linear in thickness, with slope bb = qq/kk and thickness-axis intercept cc = RR/2. Mean readings yA, yB of this drop at thicknesses LA = cc+dA and LB = LA+dB give the intercept estimate (LA·yB−LB·yA)/(yB−yA). Thus dA is the smaller thickness minus the intercept, and dB is the thickness difference. Error-free readings are yA = bb·dA and yB = bb·(dA+dB); x is the reading being varied.
-/

open Real

namespace TemperatureDropAcrossAResistFilm

/-- At the depth of the ion range, the parabolic temperature profile of the heated layer takes the value qq(LL−RR)/kk, the same as the linear profile beneath it. -/
theorem temperature_branches_agree_at_ion_range (qq kk RR LL : ℝ) (hqq : 0 < qq) (hkk : 0 < kk) (hRR : 0 < RR) (hLL : 0 < LL) :
    qq / kk * (LL - RR / 2 - RR ^ 2 / (2 * RR)) = qq * (LL - RR) / kk := by
  field_simp
  ring

/-- With the drop ΔT = qq(LL−RR/2)/kk, the apparent conductivity qq·LL/ΔT equals kk/(1−RR/(2LL)). -/
theorem apparent_conductivity_in_terms_of_range_and_thickness (qq kk RR LL : ℝ) (hqq : 0 < qq) (hkk : 0 < kk) (hRR : 0 < RR) (hLL : 0 < LL)
    (hne : qq * (LL - RR / 2) / kk ≠ 0) (hne1 : 1 - RR / (2 * LL) ≠ 0) :
    qq * LL / (qq * (LL - RR / 2) / kk) = kk / (1 - RR / (2 * LL)) := by
  field_simp

/-- At the error-free readings, the derivative of the intercept estimate with respect to the thin-film reading yA, with yB held fixed, is −(dA+dB)/(bb·dB). -/
theorem intercept_derivative_wrt_thin_film_reading (bb cc dA dB : ℝ) (hbb : 0 < bb) (hcc : 0 < cc) (hdA : 0 < dA) (hdB : 0 < dB)
    (hne : bb * (dA + dB) - bb * dA ≠ 0) :
    deriv (fun x ↦ ((cc + dA) * bb * (dA + dB) - (cc + dA + dB) * x) / (bb * (dA + dB) - x)) (bb * dA) = (-(dA + dB)) / (bb * dB) := by
  have hder : HasDerivAt (fun x ↦ ((cc + dA) * bb * (dA + dB) - (cc + dA + dB) * x) / (bb * (dA + dB) - x)) _ (bb * dA) :=
    (((hasDerivAt_id' _).const_mul (cc + dA + dB)).const_sub ((cc + dA) * bb * (dA + dB))).fun_div ((hasDerivAt_id' _).const_sub (bb * (dA + dB))) (by positivity)
  rw [hder.deriv]
  grind

/-- At the error-free readings, the derivative of the intercept estimate with respect to the thick-film reading yB, with yA held fixed, is dA/(bb·dB). -/
theorem intercept_derivative_wrt_thick_film_reading (bb cc dA dB : ℝ) (hbb : 0 < bb) (hcc : 0 < cc) (hdA : 0 < dA) (hdB : 0 < dB)
    (hne : bb * (dA + dB) - bb * dA ≠ 0) :
    deriv (fun x ↦ ((cc + dA) * x - (cc + dA + dB) * bb * dA) / (x - bb * dA)) (bb * (dA + dB)) = dA / (bb * dB) := by
  have hder : HasDerivAt (fun x ↦ ((cc + dA) * x - (cc + dA + dB) * bb * dA) / (x - bb * dA)) _ (bb * (dA + dB)) :=
    (((hasDerivAt_id' _).const_mul (cc + dA)).sub_const ((cc + dA + dB) * bb * dA)).fun_div ((hasDerivAt_id' _).sub_const (bb * dA)) (by positivity)
  rw [hder.deriv]
  grind

end TemperatureDropAcrossAResistFilm
